import Mathlib

/-!
# Population, bond order and energy of a two-centre heteropolar π bond in Hückel theory

Two atoms, C and X, each carry one p orbital, with zero overlap. The Hückel matrix elements are α on C, α + hβ on X and kβ between them, where β < 0. The theorems assume h > 0 and k > 0. With D = √(h² + 4k²), the lower orbital has energy α + β(h + D)/2. Two π electrons occupy it, so the total π energy is E = 2α + (h + D)β. The π population of X is qX, twice the squared orbital coefficient on X, and qX − 1 is the charge shift towards X. The π bond order p is twice the product of the two coefficients. The theorems take the resulting expressions qX = 1 + h/D and p = 2k/D as hypotheses.
-/

open Real

namespace PopulationBondOrderAndEnergyOf

/-- The population of X and the bond order satisfy h·qX + 2k·p = h + D. The right side is the total π energy measured from 2α in units of β. -/
theorem pi_energy_from_population_and_bond_order (h k D p qX : ℝ) (hh : 0 < h) (hk : 0 < k) (eD : D = √(h ^ 2 + 4 * k ^ 2))
    (ep : p = 2 * k / D) (eqX : qX = 1 + h / D) :
    h * qX + 2 * k * p = h + D := by
  subst eqX ep eD
  grind

/-- The total π energy, measured from 2α in units of β, has derivative 2p with respect to the coupling parameter k at fixed h. -/
theorem pi_energy_coupling_derivative_eq_twice_bond_order (h k D p : ℝ) (hh : 0 < h) (hk : 0 < k) (eD : D = √(h ^ 2 + 4 * k ^ 2))
    (ep : p = 2 * k / D) :
    deriv (fun k ↦ 2 * ((h + √(h ^ 2 + 4 * k ^ 2)) / 2)) k = 2 * p := by
  subst ep eD
  have hder : HasDerivAt (fun k ↦ 2 * ((h + √(h ^ 2 + 4 * k ^ 2)) / 2)) _ k :=
    (((((((hasDerivAt_id' _).fun_pow 2).const_mul 4).const_add (h ^ 2)).sqrt (by positivity)).const_add h).div_const 2).const_mul 2
  rw [hder.deriv]
  ring

/-- The squares of the charge shift qX − 1 and of the bond order p add up to 1. -/
theorem charge_shift_and_bond_order_on_unit_circle (h k D p qX : ℝ) (hh : 0 < h) (hk : 0 < k) (eD : D = √(h ^ 2 + 4 * k ^ 2))
    (ep : p = 2 * k / D) (eqX : qX = 1 + h / D) :
    (qX - 1) ^ 2 + p ^ 2 = 1 := by
  subst eqX ep eD
  field_simp
  rw [Real.sq_sqrt (by positivity)]
  ring

end PopulationBondOrderAndEnergyOf
